import Mathlib

/-!
# Elastic energy of a boron nitride sheet and circumference of its nanotubes

A flat honeycomb sheet of boron nitride with bond length d is strained slightly in its plane. The x axis lies along a B–N bond; exx and eyy are the normal strains, and exy is the tensor shear strain (half the engineering shear). A bond whose length changes by δl has the energy ½k(δl)². An angle between neighbouring bonds that changes by δθ has the energy ½κ(δθ)², and kb = 6κ/d². The elastic energy is taken per unit cell (one B and one N atom), with the shift between the B and N sublattices relaxed.

Rolling up the sheet gives the nanotube (n,m). Its circumference vector is n a₁ + m a₂, where the lattice vectors a₁ and a₂ both have length a and enclose an angle of 60°. NN stands for n² + nm + m².
-/

open Real

namespace ElasticEnergyOfABoronNitride

/-- The derivative of the elastic energy per cell with respect to eyy, at fixed exx and exy, is a positive stiffness times eyy + ν exx. Here ν = (k − kb)/(k + 3kb) is the Poisson ratio of the sheet. -/
theorem deriv_cell_energy_transverse_strain (exx eyy exy k kb d : ℝ) (hk : 0 < k) (hkb : 0 < kb) (hd : 0 < d) :
    deriv (fun eyy ↦ 3 * d ^ 2 * (k * (exx + eyy) ^ 2 / 2 + k * kb * ((exx - eyy) ^ 2 + 4 * exy ^ 2) / (k + kb)) / 4) eyy = 3 * d ^ 2 * k * (k + 3 * kb) / (k + kb) * (eyy + (k - kb) / (k + 3 * kb) * exx) / 4 := by
  have hder : HasDerivAt (fun eyy ↦ 3 * d ^ 2 * (k * (exx + eyy) ^ 2 / 2 + k * kb * ((exx - eyy) ^ 2 + 4 * exy ^ 2) / (k + kb)) / 4) _ eyy :=
    (((((((hasDerivAt_id' _).const_add exx).fun_pow 2).const_mul k).div_const 2).fun_add ((((((hasDerivAt_id' _).const_sub exx).fun_pow 2).add_const (4 * exy ^ 2)).const_mul (k * kb)).div_const (k + kb))).const_mul (3 * d ^ 2)).div_const 4
  rw [hder.deriv]
  field_simp
  ring

/-- The squared components of the circumference vector along a₁ and at a right angle to it add up to a²(n² + nm + m²), the square of the tube's circumference. -/
theorem tube_circumference_sq (a n m NN : ℝ) (ha : 0 < a) (hn : 0 < n) (hm : 0 < m) (eNN : NN = n ^ 2 + n * m + m ^ 2) :
    (a * (n + m / 2)) ^ 2 + (√3 * a * m / 2) ^ 2 = a ^ 2 * NN := by
  subst eNN
  field_simp
  rw [Real.sq_sqrt (by positivity)]
  ring

end ElasticEnergyOfABoronNitride
